import Mathlib

/-!
# Twice the escape width and the quartic barrier of a symmetric double well

Nuclei of mass M move along one coordinate y in a symmetric double well V, in atomic units. The Born–Oppenheimer parameter is hh = √(m/M), with m the electron mass. The minima lie at y = ±aa, where V = 0 and V″ = ww². Ss is the action ∫√(2V − hh·ww) dy across the barrier between the inner turning points. The leading-order WKB expressions are premises: C2 is the squared normalisation constant of one well's decaying tail, and Gam is the escape rate through the barrier, with time scaled so that hh·Gam is the escape width. Dbad is the wrong tunnel splitting obtained by equating half the splitting with this width; the correct leading-order splitting carries exp(−Ss/hh) instead of exp(−2·Ss/hh). Vq is the value at y of a quartic model potential for the inversion of H₃O⁺, with barrier height ww²·aa²/8.
-/

open Real

namespace TwiceTheEscapeWidthAndThe

/-- For the escape rate Gam = C2·exp(−2·Ss/hh) with C2 = ww/(2√(πe)), twice the escape width hh·Gam equals Dbad = (hh·ww/√(πe))·exp(−2·Ss/hh), the wrong expression for the tunnel splitting. -/
theorem twice_escape_width_eq_wrong_splitting (hh ww Ss Dbad C2 Gam : ℝ) (hhh : 0 < hh) (hww : 0 < ww) (hSs : 0 < Ss)
    (eDbad : Dbad = hh * ww / √(π * exp 1) * exp ((-2) * Ss / hh))
    (eC2 : C2 = ww / (2 * √(π * exp 1))) (eGam : Gam = C2 * exp ((-2) * Ss / hh)) :
    2 * hh * Gam = Dbad := by
  subst eGam eC2 eDbad
  ring

/-- For the quartic double well Vq = (ww²·aa²/8)·(1 − y²/aa²)², twice the potential equals the square of ww·(aa² − y²)/(2·aa). -/
theorem twice_quartic_potential_eq_square (ww aa y Vq : ℝ) (hww : 0 < ww) (haa : 0 < aa)
    (eVq : Vq = ww ^ 2 * aa ^ 2 / 8 * (1 - y ^ 2 / aa ^ 2) ^ 2) :
    2 * Vq = (ww * (aa ^ 2 - y ^ 2) / (2 * aa)) ^ 2 := by
  subst eVq
  field_simp
  ring

end TwiceTheEscapeWidthAndThe
